import Mathlib

/-!
# Contact area of dished copper pads in a hybrid bond

Two coaxial circular copper pads of equal radius face each other, recessed below flat dielectric surfaces that touch in the bond plane. On heating, each copper surface rises uniformly towards this plane; contact deformation is neglected. Each pad is a parabolic dish with initial depth d + s(1 − q) below the bond plane, where q is the fraction of pad area inside a given radius.

For identical pads, d is the edge recess (depth at the rim), s the extra depth of the centre relative to the rim, and u the rise of each surface. The fraction of pad area in contact is (u − d)/s as long as this lies between 0 and 1. For unequal pads, d1 and d2 are the edge recesses, s1 and s2 the extra centre depths, and v1 and v2 the rises.
-/

open Real

namespace ContactAreaOfDishedCopperPads

/-- The derivative of the contact fraction (u − d)/s with respect to the extra centre depth s, at fixed rise u and edge recess d, is −(u − d)/s². -/
theorem deriv_contact_fraction_wrt_dishing (d s u : ℝ) (hd : 0 < d) (hs : 0 < s) (hu : 0 < u) :
    deriv (fun s ↦ (u - d) / s) s = (-(u - d)) / s ^ 2 := by
  have hder : HasDerivAt (fun s ↦ (u - d) / s) _ s :=
    (hasDerivAt_const _ (u - d)).fun_div (hasDerivAt_id' _) (by positivity)
  rw [hder.deriv]
  ring

/-- At the enclosed area fraction q = 1 − (v1 + v2 − d1 − d2)/(s1 + s2), the initial depths of the two pads add up to the sum of their rises, so the gap between the risen surfaces is zero there. -/
theorem unequal_pads_depth_sum_eq_rise_sum_at_contact_edge (d1 d2 s1 s2 v1 v2 : ℝ) (hd1 : 0 < d1) (hd2 : 0 < d2) (hs1 : 0 < s1) (hs2 : 0 < s2)
    (hv1 : 0 < v1) (hv2 : 0 < v2) :
    d1 + d2 + (s1 + s2) * (1 - (1 - (v1 + v2 - d1 - d2) / (s1 + s2))) = v1 + v2 := by
  field_simp
  ring

end ContactAreaOfDishedCopperPads
